import Mathlib

/-!
# Gilbert and Landau–Lifshitz constants of a precessing magnetic film

A uniformly magnetised film precesses in an applied field ba along its normal; bd is the anisotropy field (shape plus uniaxial), and bz = ba − bd. Gilbert's equation, with gyromagnetic ratio gg and damping a, is equivalent to the Landau–Lifshitz equation with precession constant pL = gg/(1 + a²) and damping constant dL = a·gg/(1 + a²). These two relations are premises. At small tilt, the angular frequency is pL·bz and the relaxation rate is dL·bz. At angle th between magnetisation and normal, the transverse magnetisation decays at the instantaneous rate dL·cos th·(ba − bd·cos th). For a miscalibrated field, ba is the nominal value and (1 + ep)·ba + b0 the true one, with scale error ep and offset b0; u is the slope (pL or dL) of angular frequency or relaxation rate against the true field. All quantities are taken positive.
-/

open Real

namespace GilbertAndLandauLifshitzConstantsOf

/-- The ratio dL/pL of the Landau–Lifshitz damping and precession constants equals the Gilbert damping a. -/
theorem gilbert_damping_from_landau_lifshitz_constants (a gg dL pL : ℝ) (ha : 0 < a) (hgg : 0 < gg) (edL : dL = a * gg / (1 + a ^ 2))
    (epL : pL = gg / (1 + a ^ 2)) :
    dL / pL = a := by
  subst epL edL
  field_simp

/-- Gilbert's gyromagnetic ratio gg equals pL + dL²/pL. -/
theorem gyromagnetic_ratio_from_landau_lifshitz_constants (a gg dL pL : ℝ) (ha : 0 < a) (hgg : 0 < gg) (edL : dL = a * gg / (1 + a ^ 2))
    (epL : pL = gg / (1 + a ^ 2)) :
    pL + dL ^ 2 / pL = gg := by
  subst epL edL
  field_simp

/-- The small-tilt relaxation rate dL·bz falls short of gg·bz/2 by exactly (gg·bz/2)·(1 − a)²/(1 + a²). -/
theorem relaxation_rate_deficit_from_half_gamma_b (a gg bz dL : ℝ) (ha : 0 < a) (hgg : 0 < gg) (hbz : 0 < bz)
    (edL : dL = a * gg / (1 + a ^ 2)) :
    gg * bz / 2 - dL * bz = gg * bz / 2 * (1 - a) ^ 2 / (1 + a ^ 2) := by
  subst edL
  field_simp
  ring

/-- At fixed gg, replacing the Gilbert damping a by 1/a leaves the Landau–Lifshitz damping constant dL unchanged. -/
theorem damping_constant_unchanged_by_reciprocal_damping (a gg dL : ℝ) (ha : 0 < a) (hgg : 0 < gg) (edL : dL = a * gg / (1 + a ^ 2)) :
    1 / a * gg / (1 + (1 / a) ^ 2) = dL := by
  subst edL
  field_simp
  ring

/-- At fixed gg, replacing the Gilbert damping a by 1/a multiplies the Landau–Lifshitz precession constant pL by a². -/
theorem precession_constant_scaled_by_reciprocal_damping (a gg pL : ℝ) (ha : 0 < a) (hgg : 0 < gg) (epL : pL = gg / (1 + a ^ 2)) :
    gg / (1 + (1 / a) ^ 2) = a ^ 2 * pL := by
  subst epL
  field_simp
  ring

/-- A straight line in the true field, with slope u and zero at bd, is also a straight line in the nominal field ba, with slope u·(1 + ep) and apparent anisotropy field (bd − b0)/(1 + ep). -/
theorem field_miscalibration_changes_slope_and_anisotropy_field (ba bd u ep b0 : ℝ) (hba : 0 < ba) (hbd : 0 < bd) (hu : 0 < u) (hep : 0 < ep)
    (hb0 : 0 < b0) :
    u * ((1 + ep) * ba + b0 - bd) = u * (1 + ep) * (ba - (bd - b0) / (1 + ep)) := by
  field_simp
  ring

/-- The instantaneous decay rate at cone angle th and the small-tilt rate, each divided by dL, differ by (1 − cos th)·(bd·(1 + cos th) − ba). -/
theorem decay_rate_shift_at_finite_cone_angle (th ba bd : ℝ) (hth : 0 < th) (hba : 0 < ba) (hbd : 0 < bd) :
    cos th * (ba - bd * cos th) - (ba - bd) = (1 - cos th) * (bd * (1 + cos th) - ba) := by
  ring

end GilbertAndLandauLifshitzConstantsOf
